import Mathlib

/-!
# Algebraic steps around the Gell-Mann–Low–Sucher level-shift formula

An isolated level |a⟩ of H₀ is perturbed by λ·exp(−ε|t|)·V (ħ=1). Its shift is the ε→0 limit of D=(iε/2)λ∂ln⟨a|S|a⟩/∂λ, where S is the S matrix. The ratio tau is ε divided by an intermediate state's excitation energy.

In a two-state model, |b⟩ lies w above |a⟩, v=V_ab=V_ba, vaa=V_aa, d1=z−w and d3=3z−w. Physically z=iε; the theorems take z real and positive. Expand in λ the state evolved from |a⟩ at t=−∞ to t=0: ga1 and ga2 are its first- and second-order coefficients along |a⟩, and gb1 is its first-order coefficient along |b⟩. When V_aa=V_bb=0, x1, x2, x3, x4 are its coefficients of orders one to four, along |b⟩ for odd and |a⟩ for even orders.

For two electrons at distances r₁, r₂ from a nucleus of charge Z (as in Li⁺) and r₁₂ from each other, s=Z(r₁+r₂), q=Z(r₁−r₂) and u=Zr₁₂.
-/

open Real

namespace AlgebraicStepsAroundTheGellMann

/-- In the two-state model with vaa = 1/2, the second-order combination z(2·ga2 − ga1²) for one half of the time axis equals v²/(z − w), which has no pole at z = 0. -/
theorem second_order_pole_cancels_in_two_state_model (w v z vaa ga1 gb1 ga2 : ℝ) (hw : 0 < w) (hv : 0 < v) (hz : 0 < z) (hne : z - w ≠ 0)
    (evaa : vaa = 1 / 2) (ega1 : ga1 = vaa / z) (egb1 : gb1 = v / (z - w))
    (ega2 : ga2 = (vaa * ga1 + v * gb1) / (2 * z)) :
    z * (2 * ga2 - ga1 ^ 2) = v ^ 2 / (z - w) := by
  subst ega2 egb1 ega1 evaa
  field_simp
  ring

/-- The factor (1 + 3·tau²)/(1 + tau²)², by which the real part of a second-order term of D differs from its ε → 0 value, deviates from 1 by tau²(1 − tau²)/(1 + tau²)². -/
theorem second_order_real_factor_deviation_from_one (tau : ℝ) (htau : 0 < tau) :
    (1 + 3 * tau ^ 2) / (1 + tau ^ 2) ^ 2 - 1 = tau ^ 2 * (1 - tau ^ 2) / (1 + tau ^ 2) ^ 2 := by
  field_simp
  ring

/-- In the two-state model with V_aa = V_bb = 0, the fourth-order combination 8·x4 − 4·x2² equals −2v⁴/(z·d1²·d3), with only one power of z in the denominator. -/
theorem fourth_order_double_poles_reduce_to_simple_pole (w v z d1 d3 x1 x2 x3 x4 : ℝ) (hw : 0 < w) (hv : 0 < v) (hz : 0 < z) (hne : d1 ≠ 0)
    (hne1 : d3 ≠ 0) (hne2 : z * d1 ^ 2 * d3 ≠ 0) (ed1 : d1 = z - w) (ed3 : d3 = 3 * z - w)
    (ex1 : x1 = v / d1) (ex2 : x2 = v * x1 / (2 * z)) (ex3 : x3 = v * x2 / d3)
    (ex4 : x4 = v * x3 / (4 * z)) :
    8 * x4 - 4 * x2 ^ 2 = (-2) * v ^ 4 / (z * d1 ^ 2 * d3) := by
  subst ex4 ex3 ex2 ex1 ed3 ed1
  grind

/-- In the two-state model with V_aa = V_bb = 0, the fourth-order combination 8·x1·(x3 − x1·x2) equals −8v⁴/(d1³·d3), with no factor z left in the denominator. -/
theorem fourth_order_mixed_term_pole_cancels (w v z d1 d3 x1 x2 x3 : ℝ) (hw : 0 < w) (hv : 0 < v) (hz : 0 < z) (hne : d1 ≠ 0)
    (hne1 : d3 ≠ 0) (hne2 : d1 ^ 3 * d3 ≠ 0) (ed1 : d1 = z - w) (ed3 : d3 = 3 * z - w)
    (ex1 : x1 = v / d1) (ex2 : x2 = v * x1 / (2 * z)) (ex3 : x3 = v * x2 / d3) :
    8 * x1 * (x3 - x1 * x2) = (-8) * v ^ 4 / (d1 ^ 3 * d3) := by
  subst ex3 ex2 ex1 ed3 ed1
  grind

/-- In the triangle formed by the nucleus and the two electrons, the expressions (u² + sq)/(u(s + q)) and (u² − sq)/(u(s − q)) for the cosines of the angles at electrons 1 and 2 add up to 2s(u² − q²)/(u(s² − q²)), for positive s, q, u with s ≠ q. -/
theorem sum_of_cosines_at_electrons (s q u : ℝ) (hs : 0 < s) (hq : 0 < q) (hu : 0 < u) (hne : u * (s - q) ≠ 0)
    (hne1 : u * (s ^ 2 - q ^ 2) ≠ 0) :
    (u ^ 2 + s * q) / (u * (s + q)) + (u ^ 2 - s * q) / (u * (s - q)) = 2 * s * (u ^ 2 - q ^ 2) / (u * (s ^ 2 - q ^ 2)) := by
  grind

/-- The expression for the cosine of the angle at electron 1 minus that for electron 2 equals 2q(s² − u²)/(u(s² − q²)), for positive s, q, u with s ≠ q. -/
theorem difference_of_cosines_at_electrons (s q u : ℝ) (hs : 0 < s) (hq : 0 < q) (hu : 0 < u) (hne : u * (s - q) ≠ 0)
    (hne1 : u * (s ^ 2 - q ^ 2) ≠ 0) :
    (u ^ 2 + s * q) / (u * (s + q)) - (u ^ 2 - s * q) / (u * (s - q)) = 2 * q * (s ^ 2 - u ^ 2) / (u * (s ^ 2 - q ^ 2)) := by
  grind

end AlgebraicStepsAroundTheGellMann
